import Mathlib

/-!
# Mean threshold shift and apparent step height for electron and hole traps in one gate stack

In nominally identical nMOS transistors, each captured electron raises the threshold voltage and each captured hole lowers it. The electron and hole counts are Poisson distributed with means A and B. The steps are exponentially distributed with mean magnitudes p (electrons) and q (holes). A, B, p and q are positive; all counts and steps are independent, and the steps add.

The net shift ΔV then has the cumulant generating function K(t) = ln⟨exp(tΔV)⟩ = Apt/(1 − pt) − Bqt/(1 + qt) for −1/q < t < 1/p, taken as given here. The mean shift is K′(0), and the variance is 2(Ap² + Bq²). For positive mean shift, a single trap population matching this mean and variance has the apparent step η = (Ap² + Bq²)/(Ap − Bq), the variance divided by twice the mean.
-/

open Real

namespace MeanThresholdShiftAndApparentStep

/-- The derivative of K(t) with respect to t at t = 0, which is the mean threshold shift, equals Ap − Bq: the electron contribution minus the hole contribution. -/
theorem cumulant_generating_function_deriv_at_zero (A B p q : ℝ) (hA : 0 < A) (hB : 0 < B) (hp : 0 < p) (hq : 0 < q) (hne : 1 - p * 0 ≠ 0)
    (hne1 : 1 + q * 0 ≠ 0) :
    deriv (fun t ↦ A * p * t / (1 - p * t) - B * q * t / (1 + q * t)) 0 = A * p - B * q := by
  have hder : HasDerivAt (fun t ↦ A * p * t / (1 - p * t) - B * q * t / (1 + q * t)) _ 0 :=
    (((hasDerivAt_id' _).const_mul (A * p)).fun_div (((hasDerivAt_id' _).const_mul p).const_sub 1) (by positivity)).fun_sub (((hasDerivAt_id' _).const_mul (B * q)).fun_div (((hasDerivAt_id' _).const_mul q).const_add 1) (by positivity))
  rw [hder.deriv]
  ring

/-- For nonzero mean shift Ap − Bq, the apparent step η minus the mean electron step p equals Bq(q + p) divided by the mean shift. -/
theorem apparent_step_minus_electron_step (A B p q : ℝ) (hA : 0 < A) (hB : 0 < B) (hp : 0 < p) (hq : 0 < q)
    (hne : A * p - B * q ≠ 0) :
    (A * p ^ 2 + B * q ^ 2) / (A * p - B * q) - p = B * q * (q + p) / (A * p - B * q) := by
  field_simp
  ring

/-- For nonzero mean shift Ap − Bq, the apparent step η minus the mean hole step magnitude q equals Ap(p − q) + 2Bq² divided by the mean shift. -/
theorem apparent_step_minus_hole_step (A B p q : ℝ) (hA : 0 < A) (hB : 0 < B) (hp : 0 < p) (hq : 0 < q)
    (hne : A * p - B * q ≠ 0) :
    (A * p ^ 2 + B * q ^ 2) / (A * p - B * q) - q = (A * p * (p - q) + 2 * B * q ^ 2) / (A * p - B * q) := by
  field_simp
  ring

end MeanThresholdShiftAndApparentStep
